import Mathlib

/-!
# Spin–orbit coupling of a p Gaussian shell displaced from a semilocal core potential

A semilocal core potential at the origin has the radial values Up for j = l+1/2 and Um for j = l−1/2, where sl is the orbital quantum number l (ħ = 1). Its spin–orbit part is Wₗ ℓ·s, with Wₗ = 2(Up−Um)/(2l+1), modelled as wₗ exp(−γr²) with a common exponent sg = γ. A rigid shell of p Gaussians with exponent sa = a is displaced from the core by a distance d along z; x, y, z are Cartesian coordinates, and G0 = exp(−a(x²+y²+(z−d)²)).

To second order in d, the shell's spin–orbit constants along and across the displacement are ζ₀(1+Kd²) and ζ₀(1+2Kd²), where ζ₀ is the undisplaced value. The expression K = 2κ + (2a²/p)(w₂/w₁) is taken as given, with ps = p = 2a+γ and ks = κ = −a(a+γ)/p. Its two terms come from the l=1 and l=2 channels.
-/

open Real

namespace SpinOrbitCouplingOfAP

/-- The weighted average ((l+1)Up + l·Um)/(2l+1) plus Wₗ times l/2, the value of ℓ·s for j = l+1/2, equals Up. -/
theorem average_plus_spin_orbit_term_eq_upper_j_potential (Up Um sl : ℝ) (hUp : 0 < Up) (hUm : 0 < Um) (hsl : 0 < sl) :
    ((sl + 1) * Up + sl * Um) / (2 * sl + 1) + 2 * (Up - Um) / (2 * sl + 1) * sl / 2 = Up := by
  field_simp
  ring

/-- The weighted average ((l+1)Up + l·Um)/(2l+1) plus Wₗ times −(l+1)/2, the value of ℓ·s for j = l−1/2, equals Um. -/
theorem average_plus_spin_orbit_term_eq_lower_j_potential (Up Um sl : ℝ) (hUp : 0 < Up) (hUm : 0 < Um) (hsl : 0 < sl) :
    ((sl + 1) * Up + sl * Um) / (2 * sl + 1) - 2 * (Up - Um) / (2 * sl + 1) * (sl + 1) / 2 = Um := by
  field_simp
  ring

/-- The second-order coefficient K is zero when the ratio of the channel strengths is w₂/w₁ = 1 + γ/a. -/
theorem displacement_coefficient_vanishes_at_threshold_ratio (sa sg : ℝ) (hsa : 0 < sa) (hsg : 0 < sg) :
    2 * ((-sa) * (sa + sg) / (2 * sa + sg)) + 2 * sa ^ 2 * (1 + sg / sa) / (2 * sa + sg) = 0 := by
  field_simp
  ring

/-- Applying y ∂/∂z − z ∂/∂y, which is iℓₓ, to the displaced p Gaussian (z−d)·G0 gives the p Gaussian y·G0 multiplied by 1 + 2ad(z−d). -/
theorem rotation_generator_x_on_displaced_pz_gaussian (d sa x y z G0 : ℝ) (hd : 0 < d) (hsa : 0 < sa)
    (eG0 : G0 = exp ((-sa) * (x ^ 2 + y ^ 2 + (z - d) ^ 2))) :
    y * deriv (fun z ↦ (z - d) * exp ((-sa) * (x ^ 2 + y ^ 2 + (z - d) ^ 2))) z - z * deriv (fun y ↦ (z - d) * exp ((-sa) * (x ^ 2 + y ^ 2 + (z - d) ^ 2))) y = y * (1 + 2 * sa * d * (z - d)) * G0 := by
  subst eG0
  have hder1 : HasDerivAt (fun z ↦ (z - d) * exp ((-sa) * (x ^ 2 + y ^ 2 + (z - d) ^ 2))) _ z :=
    ((hasDerivAt_id' _).sub_const d).fun_mul (((((hasDerivAt_id' _).sub_const d).fun_pow 2).const_add (x ^ 2 + y ^ 2)).const_mul (-sa)).exp
  have hder2 : HasDerivAt (fun y ↦ (z - d) * exp ((-sa) * (x ^ 2 + y ^ 2 + (z - d) ^ 2))) _ y :=
    (((((hasDerivAt_id' _).fun_pow 2).const_add (x ^ 2)).add_const ((z - d) ^ 2)).const_mul (-sa)).exp.const_mul (z - d)
  rw [hder1.deriv, hder2.deriv]
  ring

/-- For equal channel strengths, w₂ = w₁, the second-order coefficient K equals −2aγ/p. -/
theorem displacement_coefficient_for_equal_channel_strengths (sa sg ps : ℝ) (hsa : 0 < sa) (hsg : 0 < sg) (eps : ps = 2 * sa + sg) :
    2 * ((-sa) * (sa + sg) / (2 * sa + sg)) + 2 * sa ^ 2 * 1 / (2 * sa + sg) = (-2) * sa * sg / ps := by
  subst eps
  ring

/-- The coefficient κ of the l=1 channel and the shell exponent a satisfy κ + a = a²/p. -/
theorem kappa_plus_shell_exponent (sa sg ps ks : ℝ) (hsa : 0 < sa) (hsg : 0 < sg) (eps : ps = 2 * sa + sg)
    (eks : ks = (-sa) * (sa + sg) / ps) :
    ks + sa = sa ^ 2 / ps := by
  subst eks eps
  field_simp
  ring

/-- The coefficient κ of the l=1 channel and the shell exponent a satisfy κ + a/2 = −aγ/(2p). -/
theorem kappa_plus_half_shell_exponent (sa sg ps ks : ℝ) (hsa : 0 < sa) (hsg : 0 < sg) (eps : ps = 2 * sa + sg)
    (eks : ks = (-sa) * (sa + sg) / ps) :
    ks + sa / 2 = (-sa) * sg / (2 * ps) := by
  subst eks eps
  field_simp
  ring

end SpinOrbitCouplingOfAP
